import Mathlib

/-!
# Negative resistance from avalanche injection at an n–n⁺ boundary

A steady current density Js crosses an n layer (permittivity es, donor charge density ds = qN) from the p body at x=0 to the n⁺ drain at x=Ls. Impact ionisation at the drain edge, where the field magnitude is pinned at Es, injects holes carrying the fraction ks of Js. In the field, electrons and holes drift at saturation speed vs.

The negative space-charge density Qs = (1−2ks)Js/vs−ds vanishes at the current density J0s. For Qs>0, the voltage is Es·Ls−Qs·Ls²/(2es) while the field fills the layer. Once the field region's width W = es·Es/Qs is below Ls, it is es·Es²/(2Qs) = Ks/(Js−J0s), with Ks = es·vs·Es²/(2(1−2ks)).

Where k1s appears, the hole fraction is ks+k1s·Js. Further, bs is the gain of the source–body–drain bipolar transistor, Jbs the hole current density lost to the body contact, and rs a series resistance times the cross-section.
-/

open Real

namespace NegativeResistanceFromAvalancheInjectionAt

/-- The electron charge density minus the hole and donor charge densities, all taken as magnitudes, equals (1 − 2ks)(Js − J0s)/vs, with J0s = ds·vs/(1 − 2ks). -/
theorem space_charge_linear_in_excess_current (vs Js ds ks : ℝ) (hvs : 0 < vs) (hJs : 0 < Js) (hds : 0 < ds) (hks : 0 < ks)
    (hne : 1 - 2 * ks ≠ 0) :
    (1 - ks) * Js / vs - ks * Js / vs - ds = (1 - 2 * ks) * (Js - ds * vs / (1 - 2 * ks)) / vs := by
  grind

/-- With both carriers at the saturation speed, the magnitude of the electron charge density minus the donor charge density equals the hole charge density ks·Js/vs plus Qs. -/
theorem electron_minus_donor_charge_eq_hole_plus_space_charge (vs Js ds ks : ℝ) (hvs : 0 < vs) (hJs : 0 < Js) (hds : 0 < ds) (hks : 0 < ks) :
    (1 - ks) * Js / vs - ds = ks * Js / vs + ((1 - 2 * ks) * Js / vs - ds) := by
  ring

/-- The field profile Es − Qs(Ls − x)/es satisfies Gauss's law: the permittivity times its derivative with respect to x equals Qs. -/
theorem linear_field_satisfies_gauss_law (x Ls es Es Qs : ℝ) (hx : 0 < x) (hLs : 0 < Ls) (hes : 0 < es) (hEs : 0 < Es)
    (hQs : 0 < Qs) :
    es * deriv (fun x ↦ Es - Qs * (Ls - x) / es) x = Qs := by
  have hder : HasDerivAt (fun x ↦ Es - Qs * (Ls - x) / es) _ x :=
    ((((hasDerivAt_id' _).const_sub Ls).const_mul Qs).div_const es).const_sub Es
  rw [hder.deriv]
  field_simp

/-- The voltage es·Es²/(2Qs) for a field region shorter than the layer equals Ks/(Js − J0s), with Ks = es·vs·Es²/(2(1 − 2ks)) and J0s = ds·vs/(1 − 2ks). -/
theorem voltage_is_hyperbola_in_current (es Es vs Js ds ks : ℝ) (hes : 0 < es) (hEs : 0 < Es) (hvs : 0 < vs) (hJs : 0 < Js)
    (hds : 0 < ds) (hks : 0 < ks) (hne : 2 * ((1 - 2 * ks) * Js / vs - ds) ≠ 0)
    (hne1 : Js - ds * vs / (1 - 2 * ks) ≠ 0) (hne2 : 2 * (1 - 2 * ks) ≠ 0)
    (hne3 : 1 - 2 * ks ≠ 0) :
    es * Es ^ 2 / (2 * ((1 - 2 * ks) * Js / vs - ds)) = es * vs * Es ^ 2 / (2 * (1 - 2 * ks)) / (Js - ds * vs / (1 - 2 * ks)) := by
  field_simp

/-- At constant hole fraction, the derivative of the voltage es·Es²/(2Qs) with respect to Js is −(1 − 2ks)W²/(2es·vs), where W = es·Es/Qs. -/
theorem differential_resistance_short_field_region (es Es vs Js ds ks : ℝ) (hes : 0 < es) (hEs : 0 < Es) (hvs : 0 < vs) (hJs : 0 < Js)
    (hds : 0 < ds) (hks : 0 < ks) (hne : 2 * ((1 - 2 * ks) * Js / vs - ds) ≠ 0)
    (hne1 : (1 - 2 * ks) * Js / vs - ds ≠ 0) :
    deriv (fun Js ↦ es * Es ^ 2 / (2 * ((1 - 2 * ks) * Js / vs - ds))) Js = (-(1 - 2 * ks)) * (es * Es / ((1 - 2 * ks) * Js / vs - ds)) ^ 2 / (2 * es * vs) := by
  have hder : HasDerivAt (fun Js ↦ es * Es ^ 2 / (2 * ((1 - 2 * ks) * Js / vs - ds))) _ Js :=
    (hasDerivAt_const _ (es * Es ^ 2)).fun_div (((((hasDerivAt_id' _).const_mul (1 - 2 * ks)).div_const vs).sub_const ds).const_mul 2) hne
  rw [hder.deriv]
  field_simp
  ring

/-- At constant hole fraction, the voltage Es·Ls − Qs·Ls²/(2es) for a field that fills the layer has the constant derivative −(1 − 2ks)Ls²/(2es·vs) with respect to Js. -/
theorem differential_resistance_field_fills_layer (Ls es Es vs Js ds ks : ℝ) (hLs : 0 < Ls) (hes : 0 < es) (hEs : 0 < Es) (hvs : 0 < vs)
    (hJs : 0 < Js) (hds : 0 < ds) (hks : 0 < ks) :
    deriv (fun Js ↦ Es * Ls - ((1 - 2 * ks) * Js / vs - ds) * Ls ^ 2 / (2 * es)) Js = (-(1 - 2 * ks)) * Ls ^ 2 / (2 * es * vs) := by
  have hder : HasDerivAt (fun Js ↦ Es * Ls - ((1 - 2 * ks) * Js / vs - ds) * Ls ^ 2 / (2 * es)) _ Js :=
    ((((((hasDerivAt_id' _).const_mul (1 - 2 * ks)).div_const vs).sub_const ds).mul_const (Ls ^ 2)).div_const (2 * es)).const_sub (Es * Ls)
  rw [hder.deriv]
  ring

/-- The power per unit cross-section, Js times the voltage Ks/(Js − J0s), equals Ks + Ks·J0s/(Js − J0s). -/
theorem power_per_area_on_hyperbolic_branch (Js Ks J0s : ℝ) (hJs : 0 < Js) (hKs : 0 < Ks) (hJ0s : 0 < J0s) (hne : Js - J0s ≠ 0) :
    Js * Ks / (Js - J0s) = Ks + Ks * J0s / (Js - J0s) := by
  field_simp
  ring

/-- For a hole fraction k = ks + k1s·Js, the derivative of the voltage es·Es²/(2Qs) with respect to Js is −(1 − 2k − 2Js·k1s)W²/(2es·vs). Here Qs and W are evaluated with k in place of ks. -/
theorem differential_resistance_linear_hole_fraction (es Es vs Js ds ks k1s : ℝ) (hes : 0 < es) (hEs : 0 < Es) (hvs : 0 < vs) (hJs : 0 < Js)
    (hds : 0 < ds) (hks : 0 < ks) (hk1s : 0 < k1s)
    (hne : 2 * ((1 - 2 * (ks + k1s * Js)) * Js / vs - ds) ≠ 0)
    (hne1 : (1 - 2 * (ks + k1s * Js)) * Js / vs - ds ≠ 0) :
    deriv (fun Js ↦ es * Es ^ 2 / (2 * ((1 - 2 * (ks + k1s * Js)) * Js / vs - ds))) Js = (-(es * Es / ((1 - 2 * (ks + k1s * Js)) * Js / vs - ds)) ^ 2) / (2 * es * vs) * (1 - 2 * (ks + k1s * Js) - 2 * Js * k1s) := by
  have hder : HasDerivAt (fun Js ↦ es * Es ^ 2 / (2 * ((1 - 2 * (ks + k1s * Js)) * Js / vs - ds))) _ Js :=
    (hasDerivAt_const _ (es * Es ^ 2)).fun_div (((((((((hasDerivAt_id' _).const_mul k1s).const_add ks).const_mul 2).const_sub 1).fun_mul (hasDerivAt_id' _)).div_const vs).sub_const ds).const_mul 2) hne
  rw [hder.deriv]
  field_simp
  ring

/-- If the hole current density is (Js + bs·Jbs)/(bs + 1), the electron current density, which is the rest of Js, equals bs times the base current density, which is the hole current density minus Jbs. -/
theorem hole_current_satisfies_bipolar_gain_relation (Js bs Jbs : ℝ) (hJs : 0 < Js) (hbs : 0 < bs) (hJbs : 0 < Jbs) :
    Js - (Js + bs * Jbs) / (bs + 1) = bs * ((Js + bs * Jbs) / (bs + 1) - Jbs) := by
  field_simp
  ring

/-- If the hole current density is (Js + bs·Jbs)/(bs + 1), the electron current density minus the hole current density is ((bs − 1)Js − 2bs·Jbs)/(bs + 1). -/
theorem electron_minus_hole_current_with_bipolar_gain (Js bs Jbs : ℝ) (hJs : 0 < Js) (hbs : 0 < bs) (hJbs : 0 < Jbs) :
    Js - 2 * (Js + bs * Jbs) / (bs + 1) = ((bs - 1) * Js - 2 * bs * Jbs) / (bs + 1) := by
  field_simp
  ring

/-- For the hole current density (Js + bs·Jbs)/(bs + 1), with bs and Jbs constant, the derivative of the voltage es·Es²/(2Qs) with respect to Js is −((bs − 1)/(bs + 1))·W²/(2es·vs). Here Qs = ((bs − 1)Js − 2bs·Jbs)/((bs + 1)vs) − ds and W = es·Es/Qs. -/
theorem differential_resistance_with_bipolar_gain (es Es vs Js ds bs Jbs : ℝ) (hes : 0 < es) (hEs : 0 < Es) (hvs : 0 < vs) (hJs : 0 < Js)
    (hds : 0 < ds) (hbs : 0 < bs) (hJbs : 0 < Jbs)
    (hne : 2 * ((Js - 2 * (Js + bs * Jbs) / (bs + 1)) / vs - ds) ≠ 0)
    (hne1 : ((bs - 1) * Js - 2 * bs * Jbs) / ((bs + 1) * vs) - ds ≠ 0) :
    deriv (fun Js ↦ es * Es ^ 2 / (2 * ((Js - 2 * (Js + bs * Jbs) / (bs + 1)) / vs - ds))) Js = (-(bs - 1)) / (bs + 1) * (es * Es / (((bs - 1) * Js - 2 * bs * Jbs) / ((bs + 1) * vs) - ds)) ^ 2 / (2 * es * vs) := by
  have hder : HasDerivAt (fun Js ↦ es * Es ^ 2 / (2 * ((Js - 2 * (Js + bs * Jbs) / (bs + 1)) / vs - ds))) _ Js :=
    (hasDerivAt_const _ (es * Es ^ 2)).fun_div (((((hasDerivAt_id' _).fun_sub ((((hasDerivAt_id' _).add_const (bs * Jbs)).const_mul 2).div_const (bs + 1))).div_const vs).sub_const ds).const_mul 2) hne
  rw [hder.deriv]
  field_simp
  ring

/-- At the holding current density J0s + √(Ks/rs), the derivative of the voltage Ks/(Js − J0s) with respect to Js equals −rs, the opposite of the series resistor's slope. -/
theorem slope_cancels_series_resistance_at_holding_point (Ks rs J0s : ℝ) (hKs : 0 < Ks) (hrs : 0 < rs) (hJ0s : 0 < J0s)
    (hne : J0s + √(Ks / rs) - J0s ≠ 0) :
    deriv (fun Js ↦ Ks / (Js - J0s)) (J0s + √(Ks / rs)) = -rs := by
  have hder : HasDerivAt (fun Js ↦ Ks / (Js - J0s)) _ (J0s + √(Ks / rs)) :=
    (hasDerivAt_const _ Ks).fun_div ((hasDerivAt_id' _).sub_const J0s) (by positivity)
  rw [hder.deriv]
  grind

end NegativeResistanceFromAvalancheInjectionAt
